import Mathlib

/-!
# Intersection method for a FinFET with gate-dependent series resistance

The intersection method reads a channel-length offset and a series resistance from the crossing of lines of total resistance against mask length, each at a fixed gate overdrive. Here it is applied to a model n-channel FinFET with an underlap on each side of the gate, at vanishing drain voltage. The total resistance is sv + rv·(x − d), where x is the mask length and x − d the length of fin under the gate. At overdrive v, rv = 1/(k·v) is the channel resistance per unit length, with k a constant, and sv = r0 + lam/(k·(v + v0)) is the series resistance. Its constant part is r0, v0 is the extra overdrive of the underlaps, and lam is twice the length of one underlap divided by its gate coupling relative to the channel's. The length a is a change of the offset d.
-/

open Real

namespace IntersectionMethodForAFinfetWith

/-- The derivative of the series resistance with respect to overdrive, divided by that of the channel resistance per unit length, is lam·(v/(v + v0))². This ratio is the shift of the crossing point towards smaller mask length for two overdrives that merge at v. -/
theorem local_length_shift_eq (v v0 k lam r0 : ℝ) (hv : 0 < v) (hv0 : 0 < v0) (hk : 0 < k) (hlam : 0 < lam)
    (hr0 : 0 < r0) (hne : deriv (fun v ↦ 1 / (k * v)) v ≠ 0) :
    deriv (fun v ↦ r0 + lam / (k * (v + v0))) v / deriv (fun v ↦ 1 / (k * v)) v = lam * (v / (v + v0)) ^ 2 := by
  have hder1 : HasDerivAt (fun v ↦ r0 + lam / (k * (v + v0))) _ v :=
    ((hasDerivAt_const _ lam).fun_div (((hasDerivAt_id' _).add_const v0).const_mul k) (by positivity)).const_add r0
  have hder2 : HasDerivAt (fun v ↦ 1 / (k * v)) _ v :=
    (hasDerivAt_const _ 1).fun_div ((hasDerivAt_id' _).const_mul k) (by positivity)
  rw [hder1.deriv, hder2.deriv]
  field_simp
  ring

/-- The series resistance minus the channel resistance per unit length times the local length shift is r0 + lam·v0/(k·(v + v0)²). This is the apparent series resistance at the crossing point for two overdrives that merge at v. -/
theorem local_apparent_series_resistance_eq (v v0 k lam r0 rv sv : ℝ) (hv : 0 < v) (hv0 : 0 < v0) (hk : 0 < k) (hlam : 0 < lam)
    (hr0 : 0 < r0) (hne : deriv (fun v ↦ 1 / (k * v)) v ≠ 0) (erv : rv = 1 / (k * v))
    (esv : sv = r0 + lam / (k * (v + v0))) :
    sv - rv * deriv (fun v ↦ r0 + lam / (k * (v + v0))) v / deriv (fun v ↦ 1 / (k * v)) v = r0 + lam * v0 / (k * (v + v0) ^ 2) := by
  subst esv erv
  have hder1 : HasDerivAt (fun v ↦ r0 + lam / (k * (v + v0))) _ v :=
    ((hasDerivAt_const _ lam).fun_div (((hasDerivAt_id' _).add_const v0).const_mul k) (by positivity)).const_add r0
  have hder2 : HasDerivAt (fun v ↦ 1 / (k * v)) _ v :=
    (hasDerivAt_const _ 1).fun_div ((hasDerivAt_id' _).const_mul k) (by positivity)
  rw [hder1.deriv, hder2.deriv]
  field_simp
  ring

/-- The total resistance stays the same when the offset d is increased by a length a and the series resistance by a·rv. -/
theorem total_resistance_unchanged_by_offset_change (v v0 k lam r0 d x a rv sv : ℝ) (hv : 0 < v) (hv0 : 0 < v0) (hk : 0 < k) (hlam : 0 < lam)
    (hr0 : 0 < r0) (hd : 0 < d) (hx : 0 < x) (ha : 0 < a) (erv : rv = 1 / (k * v))
    (esv : sv = r0 + lam / (k * (v + v0))) :
    sv + a * rv + rv * (x - d - a) = sv + rv * (x - d) := by
  subst esv erv
  ring

end IntersectionMethodForAFinfetWith
